import Mathlib

/-!
# Virtual gate and current collapse: on-resistance of a partly depleted transistor channel

Electrons trapped on a transistor's surface uniformly remove a fraction f of the sheet density from one zone of the channel. Transport is linear with constant mobility, the drain voltage is small, and the rest of the device is unchanged. With Rs the rested (trap-free) resistance of the zone and Rr the rested on-resistance of the whole device, the zone has resistance Rs/(1 − f) and the on-resistance rises by the excess Rs·f/(1 − f). The symbol z0 is a measured excess, and g is the mean depleted fraction when f varies along the zone.

During recovery, trapped electrons leave with a single lifetime tq, without recapture or lateral motion. In the two recovery theorems f is the initial fraction, so the fraction at time ts is f·exp(−ts/tq). The theorems are algebra and calculus steps within this model.
-/

open Real

namespace VirtualGateAndCurrentCollapseOn

/-- At fixed drain voltage, the current relative to its rested value, Rr divided by the on-resistance with trapping, equals (1 − f)/(1 − f + f·Rs/Rr). -/
theorem current_relative_to_rested_current (Rs Rr f : ℝ) (hRs : 0 < Rs) (hRr : 0 < Rr) (hf : 0 < f)
    (hne : Rr + Rs * f / (1 - f) ≠ 0) (hne1 : 1 - f ≠ 0) (hne2 : 1 - f + f * Rs / Rr ≠ 0) :
    Rr / (Rr + Rs * f / (1 - f)) = (1 - f) / (1 - f + f * Rs / Rr) := by
  field_simp

/-- The share of the drain voltage across the zone, its resistance divided by the total on-resistance, equals Rs/((1 − f)·Rr + f·Rs). -/
theorem share_of_drain_voltage_across_zone (Rs Rr f : ℝ) (hRs : 0 < Rs) (hRr : 0 < Rr) (hf : 0 < f)
    (hne : Rr + Rs * f / (1 - f) ≠ 0) (hne1 : 1 - f ≠ 0) (hne2 : (1 - f) * Rr + f * Rs ≠ 0) :
    Rs / (1 - f) / (Rr + Rs * f / (1 - f)) = Rs / ((1 - f) * Rr + f * Rs) := by
  field_simp

/-- At the depleted fraction f = Rr/(Rr + Rs), the excess resistance equals the rested on-resistance Rr. -/
theorem excess_equals_rested_resistance_at_half_current_fraction (Rs Rr : ℝ) (hRs : 0 < Rs) (hRr : 0 < Rr) (hne : 1 - Rr / (Rr + Rs) ≠ 0) :
    Rs * (Rr / (Rr + Rs)) / (1 - Rr / (Rr + Rs)) = Rr := by
  grind

/-- The factor f/(1 − f) is exactly the sum of its value at the mean fraction g, the linear term (f − g)/(1 − g)², and the remainder (f − g)²/((1 − g)²·(1 − f)). -/
theorem excess_factor_split_about_mean_fraction (f g : ℝ) (hf : 0 < f) (hg : 0 < g) (hne : 1 - f ≠ 0) (hne1 : 1 - g ≠ 0)
    (hne2 : (1 - g) ^ 2 ≠ 0) (hne3 : (1 - g) ^ 2 * (1 - f) ≠ 0) :
    f / (1 - f) = g / (1 - g) + (f - g) / (1 - g) ^ 2 + (f - g) ^ 2 / ((1 - g) ^ 2 * (1 - f)) := by
  field_simp
  ring

/-- The rested on-resistance Rr minus the rested zone resistance z0·(1 − f)/f that reproduces a measured excess z0 equals (z0 + Rr)/f times the difference f − z0/(z0 + Rr). -/
theorem resistance_outside_zone_for_measured_excess (Rr z0 f : ℝ) (hRr : 0 < Rr) (hz0 : 0 < z0) (hf : 0 < f) :
    Rr - z0 * (1 - f) / f = (z0 + Rr) * (f - z0 / (z0 + Rr)) / f := by
  field_simp
  ring

/-- During recovery, the derivative of the logarithm of the excess resistance with respect to the initial fraction f, multiplied by f, equals 1/(1 − f·exp(−ts/tq)). -/
theorem log_sensitivity_of_excess_to_initial_fraction (Rs ts tq f : ℝ) (hRs : 0 < Rs) (hts : 0 < ts) (htq : 0 < tq) (hf : 0 < f)
    (hne : 1 - f * exp ((-ts) / tq) ≠ 0) :
    f * deriv (fun f ↦ log (Rs * f * exp ((-ts) / tq) / (1 - f * exp ((-ts) / tq)))) f = 1 / (1 - f * exp ((-ts) / tq)) := by
  have hder : HasDerivAt (fun f ↦ log (Rs * f * exp ((-ts) / tq) / (1 - f * exp ((-ts) / tq)))) _ f :=
    ((((hasDerivAt_id' _).const_mul Rs).mul_const (exp ((-ts) / tq))).fun_div (((hasDerivAt_id' _).mul_const (exp ((-ts) / tq))).const_sub 1) hne).log (by positivity)
  rw [hder.deriv]
  field_simp
  ring

/-- During recovery, the derivative of the logarithm of the excess resistance with respect to the lifetime tq, multiplied by tq, equals (ts/tq)/(1 − f·exp(−ts/tq)). -/
theorem log_sensitivity_of_excess_to_trap_lifetime (Rs ts tq f : ℝ) (hRs : 0 < Rs) (hts : 0 < ts) (htq : 0 < tq) (hf : 0 < f)
    (hne : 1 - f * exp ((-ts) / tq) ≠ 0) :
    tq * deriv (fun tq ↦ log (Rs * f * exp ((-ts) / tq) / (1 - f * exp ((-ts) / tq)))) tq = ts / tq / (1 - f * exp ((-ts) / tq)) := by
  have hder : HasDerivAt (fun tq ↦ log (Rs * f * exp ((-ts) / tq) / (1 - f * exp ((-ts) / tq)))) _ tq :=
    ((((hasDerivAt_const _ (-ts)).fun_div (hasDerivAt_id' _) (by positivity)).exp.const_mul (Rs * f)).fun_div ((((hasDerivAt_const _ (-ts)).fun_div (hasDerivAt_id' _) (by positivity)).exp.const_mul f).const_sub 1) hne).log (by positivity)
  rw [hder.deriv]
  field_simp
  ring

end VirtualGateAndCurrentCollapseOn
